import Mathlib

/-!
# Eddy-current drag on domain walls and excess loss in a magnetic sheet

A conducting magnetic sheet of thickness d is magnetised by moving domain walls, which eddy currents hold back. In the first theorem, rigid parallel walls stand at equal spacing b, and x is the distance from one wall towards the next. The drag field is expanded in cosines across the thickness, and k is the wavenumber of one of them, an odd multiple of π/d.

In the second theorem, n₀ + H/V₀ active objects share the flux rate S·J̇ equally, where H is the excess field, V₀ a constant field, S the cross-section of the sheet and J̇ the rate of change of polarisation. Each object obeys H = σGΦ̇, with conductivity σ, a pure number G and its own flux rate Φ̇. The dimensionless rate is u = σGSJ̇/(n₀²V₀), and the excess field is measured in units of n₀V₀.
-/

open Real

namespace EddyCurrentDragOnDomainWalls

/-- The drag-field harmonic with the profile cosh(k(b/2 − x))/sinh(kb/2) between two walls has the slope −k at the wall x = 0. -/
theorem drag_field_harmonic_slope_at_wall (b k : ℝ) (hb : 0 < b) (hk : 0 < k) :
    deriv (fun x ↦ cosh (k * (b / 2 - x)) / sinh (k * b / 2)) 0 = -k := by
  have hder : HasDerivAt (fun x ↦ cosh (k * (b / 2 - x)) / sinh (k * b / 2)) _ 0 :=
    (((hasDerivAt_id' _).const_sub (b / 2)).const_mul k).cosh.div_const (sinh (k * b / 2))
  rw [hder.deriv]
  field_simp
  ring

/-- For a positive dimensionless rate u, the reduced excess field h = (√(1 + 4u) − 1)/2 satisfies h² + h = u. -/
theorem reduced_excess_field_solves_quadratic (u : ℝ) (hu : 0 < u) :
    ((√(1 + 4 * u) - 1) / 2) ^ 2 + (√(1 + 4 * u) - 1) / 2 = u := by
  grind

end EddyCurrentDragOnDomainWalls
